import Mathlib

/-!
# Double injection into a semiconductor slab with filled deep centres

Holes and electrons are injected from opposite ends into a semiconductor slab of length L. Its deep centres, of density N_R, are all filled with electrons in equilibrium, which leaves a free-electron density n₀. The premises are steady state, local neutrality, drift without diffusion, constant mobilities, and recombination through the centres alone, without thermal emission.

rh, also written t, is the free-hole density over the free-electron density, and bb is the electron mobility over the hole mobility. σ_n and σ_p are the centres' capture cross-sections for electrons and holes. In the capture balance, w = σ_n/σ_p. In the voltage theorem, w = 1 − bb·ln(1 + 1/bb), y is the current density divided by q·v·σ_n·N_R²·L, with elementary charge q and thermal speed v, and z = bb·n₀·σ_p/(N_R·σ_n).
-/

open Real

namespace DoubleInjectionIntoASemiconductorSlab

/-- If the fraction rh / (rh + w) of the centres holds a hole, electron capture and hole capture balance. -/
theorem capture_balance_of_deep_centres (w rh : ℝ) (hw : 0 < w) (hrh : 0 < rh) :
    w * rh / (rh + w) = rh * (1 - rh / (rh + w)) := by
  field_simp
  ring

/-- The hole share of the current, rh / (bb + rh), has the derivative bb / (bb + rh)² with respect to rh. -/
theorem deriv_hole_share_of_current (bb rh : ℝ) (hbb : 0 < bb) (hrh : 0 < rh) :
    deriv (fun rh ↦ rh / (bb + rh)) rh = bb / (bb + rh) ^ 2 := by
  have hder : HasDerivAt (fun rh ↦ rh / (bb + rh)) _ rh :=
    (hasDerivAt_id' _).fun_div ((hasDerivAt_id' _).const_add bb) (by positivity)
  rw [hder.deriv]
  ring

/-- For n₀ = 0 and centres that all hold a hole, the field is proportional to (1 - t) / (bb + t). Its slope along the slab, in scaled units, is (1 + bb) / (bb (1 - t)). -/
theorem field_slope_when_centres_hold_holes (t bb : ℝ) (ht : 0 < t) (hbb : 0 < bb) (hne : bb * (1 - t) / (bb + t) ^ 2 ≠ 0)
    (hne1 : bb * (1 - t) ≠ 0) :
    (-deriv (fun t ↦ (1 - t) / (bb + t)) t) / (bb * (1 - t) / (bb + t) ^ 2) = (1 + bb) / (bb * (1 - t)) := by
  have hder : HasDerivAt (fun t ↦ (1 - t) / (bb + t)) _ t :=
    ((hasDerivAt_id' _).const_sub 1).fun_div ((hasDerivAt_id' _).const_add bb) (by positivity)
  rw [hder.deriv]
  field_simp
  ring

/-- With its exponential term dropped, the voltage in units of the threshold voltage for n₀ = 0 equals the ohmic term 2y/z times the factor 1 - (1 + wz)y/z. -/
theorem voltage_as_ohmic_term_with_correction (w z y : ℝ) (hw : 0 < w) (hz : 0 < z) (hy : 0 < y) (hne : z * (1 / y - w) ≠ 0) :
    (1 - w * y) ^ 2 * 2 / (z * (1 / y - w)) * (1 - 1 / (z * (1 / y - w))) = 2 * y / z * (1 - (1 + w * z) * y / z) := by
  grind

end DoubleInjectionIntoASemiconductorSlab
